import Mathlib

/-!
# Acid formation and differential quantum yield in a model photoresist film

A model film contains polymer-bound sulfonium acid generators, immobile and uniform at initial number density P. Each generator yields one acid, acid forms where the photon is absorbed, and none is lost. Conversion is first order in the local fluence u (energy per area), with rate constant k (area per energy). Starting from zero, the acid density is then h(u) = P(1 − exp(−k·u)).

The whole film has absorption coefficient a, defined with base e and constant during exposure, and each photon has energy w. The number of photons absorbed per volume and per unit of local fluence is therefore a/w. The differential yield, the number of acids formed per additional absorbed photon, is dh/du divided by a/w. The quantities u, k, P, a and w are positive, and derivatives are taken with respect to u.
-/

open Real

namespace AcidFormationAndDifferentialQuantumYield

/-- The acid density h = P(1 − exp(−k·u)) satisfies dh/du = k(P − h): its growth with local fluence is k times the density of unconverted generators. -/
theorem acid_density_satisfies_first_order_rate_law (u k P : ℝ) (hu : 0 < u) (hk : 0 < k) (hP : 0 < P) :
    deriv (fun u ↦ P * (1 - exp ((-k) * u))) u = k * (P - P * (1 - exp ((-k) * u))) := by
  have hder : HasDerivAt (fun u ↦ P * (1 - exp ((-k) * u))) _ u :=
    (((hasDerivAt_id' _).const_mul (-k)).exp.const_sub 1).const_mul P
  rw [hder.deriv]
  ring

/-- The differential yield (dh/du)/(a/w) of acids per absorbed photon equals the prefactor k·P·w/a times exp(−k·u). -/
theorem differential_yield_decays_exponentially_with_fluence (u k P a w : ℝ) (hu : 0 < u) (hk : 0 < k) (hP : 0 < P) (ha : 0 < a) (hw : 0 < w) :
    deriv (fun u ↦ P * (1 - exp ((-k) * u))) u / (a / w) = k * P * w / a * exp ((-k) * u) := by
  have hder : HasDerivAt (fun u ↦ P * (1 - exp ((-k) * u))) _ u :=
    (((hasDerivAt_id' _).const_mul (-k)).exp.const_sub 1).const_mul P
  rw [hder.deriv]
  field_simp

end AcidFormationAndDifferentialQuantumYield
